import Mathlib

/-!
# Local growth exponent of the phase variance in a waveguide arm

A waveguide arm has a random width error with zero mean, a uniform standard deviation and a covariance that decays exponentially with distance. The fundamental mode follows the local width without reflection or mode conversion, and its effective index is expanded to first order in the width error. The symbol x is the arm length L divided by the correlation length ℓ of the width error. The variance of the accumulated phase is then A²ℓ² · 2(x − 1 + exp(−x)), where A is the standard deviation of phase per length. The local growth exponent is the derivative of the logarithm of this variance with respect to ln L, with A and ℓ held fixed.
-/

open Real

namespace LocalGrowthExponentOfThePhase

/-- For x > 0, the local growth exponent of the phase variance with arm length is x(1 − exp(−x)) / (x − 1 + exp(−x)). -/
theorem local_growth_exponent_of_phase_variance (x : ℝ) (hx : 0 < x) (hne : x - 1 + exp (-x) ≠ 0) :
    x * deriv (fun x ↦ log (2 * (x - 1 + exp (-x)))) x = x * (1 - exp (-x)) / (x - 1 + exp (-x)) := by
  have hder : HasDerivAt (fun x ↦ log (2 * (x - 1 + exp (-x)))) _ x :=
    ((((hasDerivAt_id' _).sub_const 1).fun_add (hasDerivAt_id' _).fun_neg.exp).const_mul 2).log (by positivity)
  rw [hder.deriv]
  field_simp
  ring

/-- Twice the denominator minus the numerator of the growth exponent is x − 2 + (x + 2)exp(−x). For x > 0, its derivative with respect to x is 1 − (1 + x)exp(−x). -/
theorem deriv_twice_denominator_sub_numerator_of_exponent (x : ℝ) (hx : 0 < x) :
    deriv (fun x ↦ x - 2 + (x + 2) * exp (-x)) x = 1 - (1 + x) * exp (-x) := by
  have hder : HasDerivAt (fun x ↦ x - 2 + (x + 2) * exp (-x)) _ x :=
    ((hasDerivAt_id' _).sub_const 2).fun_add (((hasDerivAt_id' _).add_const 2).fun_mul (hasDerivAt_id' _).fun_neg.exp)
  rw [hder.deriv]
  ring

end LocalGrowthExponentOfThePhase
